import Mathlib

/-!
# Etch depth of a nitride film with a modified surface

A nitride film has a hydrogen-modified surface that etches faster than the pristine nitride below. The etch front stays flat, and removal leaves the modification profile ahead of it unchanged. At depth z below the original surface the front moves at the speed r·(1 + a·exp(−z/ell)), starting from z = 0 at time t = 0. Here r is the etch speed of the pristine nitride, a the fractional speed increase at the original surface, and ell the decay length of this increase. The depth at time t is then z = ell·ln((1 + a)·exp(r·t/ell) − a). The symbol q stands for 1 − exp(−r·t/ell). When a is raised from 1 to 2 at fixed r, ell and t, the depth grows by ell·ln((1 + 2q)/(1 + q)).
-/

open Real

namespace EtchDepthOfANitrideFilm

/-- The formula for the etch depth gives zero depth at time zero. -/
theorem etch_depth_at_time_zero (r ell a : ℝ) (hr : 0 < r) (hell : 0 < ell) (ha : 0 < a) :
    ell * log ((1 + a) * exp (r * 0 / ell) - a) = 0 := by
  norm_num

/-- For positive q, the ratio (1 + 2q)/(1 + q) in the depth gained by raising a from 1 to 2 equals 2 − 1/(1 + q). -/
theorem depth_gain_ratio_eq_two_sub_inv (q : ℝ) (hq : 0 < q) :
    (1 + 2 * q) / (1 + q) = 2 - 1 / (1 + q) := by
  field_simp
  ring

end EtchDepthOfANitrideFilm
